import Mathlib

/-!
# Electron polaron level: bilinear form and curvature-free Fock fraction

An electron trapped as a polaron in a model oxide has an energy level that depends on its occupation and on a tuning parameter of the density functional. The level is assumed to be a + b·q + cc·xi + K·q·xi, where q is the number of trapped electrons, xi the tuning parameter, and a, b, cc and K constant coefficients, all six taken positive.

For a hybrid functional with Fock fraction α and a frozen polaron orbital, the level is assumed to change with electron number at the rate s·J − α·J − (1 − α)·X. Here J is the orbital's bare self-repulsion, s the inverse of the high-frequency dielectric constant, and X the rate at which the expectation value of the semilocal exchange potential, which Fock exchange replaces, falls with electron number. With x = X/J, this rate vanishes at α = (s − x)/(1 − x).
-/

open Real

namespace ElectronPolaronLevelBilinearFormAnd

/-- The bilinear level equals the constant a − b·cc/K plus K times the product of two deviations: that of xi from −b/K and that of q from −cc/K. -/
theorem bilinear_level_eq_const_add_product (a b cc K xi q : ℝ) (ha : 0 < a) (hb : 0 < b) (hcc : 0 < cc) (hK : 0 < K) (hxi : 0 < xi)
    (hq : 0 < q) :
    a + b * q + cc * xi + K * q * xi = a - b * cc / K + K * (xi + b / K) * (q + cc / K) := by
  field_simp
  ring

/-- The derivative of the Fock fraction (s − x)/(1 − x) with respect to x, at fixed s, is −(1 − s) at x = 0. -/
theorem deriv_curvature_free_fock_fraction_at_zero (s : ℝ) (hs : 0 < s) :
    deriv (fun x ↦ (s - x) / (1 - x)) 0 = -(1 - s) := by
  have hder : HasDerivAt (fun x ↦ (s - x) / (1 - x)) _ 0 :=
    ((hasDerivAt_id' _).const_sub s).fun_div ((hasDerivAt_id' _).const_sub 1) (by positivity)
  rw [hder.deriv]
  ring

end ElectronPolaronLevelBilinearFormAnd
